import Mathlib

/-!
# Metal desorption into a closed bath with readsorption

Wafers release a metal into a closed, well-mixed bath that is initially free of it, and part of the metal adsorbs again. Desorption is proportional to the surface density, adsorption to the concentration in the liquid, and both rate constants are uniform over the wafers and constant in time.

k is the desorption rate constant (s⁻¹), q the adsorption rate constant (cm/s), A the total wetted wafer area, V the liquid volume and t the time since immersion. b = q·A/V is the rate constant for the return of dissolved atoms to the wafers. f is the mean surface density at time t divided by its initial value, and rs is the value that this fraction approaches at long times.
-/

open Real

namespace MetalDesorptionIntoAClosedBath

/-- The surface fraction f = (b + k·exp(−(k + b)·t))/(k + b) satisfies the rate equation df/dt = −k·f + b·(1 − f), in which the first term is desorption and the second is readsorption. -/
theorem surface_fraction_satisfies_rate_equation (k b t f : ℝ) (hk : 0 < k) (hb : 0 < b) (ht : 0 < t)
    (ef : f = (b + k * exp ((-(k + b)) * t)) / (k + b)) :
    deriv (fun t ↦ (b + k * exp ((-(k + b)) * t)) / (k + b)) t = (-k) * f + b * (1 - f) := by
  subst ef
  have hder : HasDerivAt (fun t ↦ (b + k * exp ((-(k + b)) * t)) / (k + b)) _ t :=
    ((((hasDerivAt_id' _).const_mul (-(k + b))).exp.const_mul k).const_add b).div_const (k + b)
  rw [hder.deriv]
  field_simp
  ring

/-- The surface fraction, with the return rate constant written as q·A/V, equals a constant residue rs = 1/(1 + V·k/(A·q)) plus a part 1 − rs that decays exponentially with the rate constant k + q·A/V. -/
theorem surface_fraction_eq_residue_add_decay (k t q A V rs : ℝ) (hk : 0 < k) (ht : 0 < t) (hq : 0 < q) (hA : 0 < A) (hV : 0 < V)
    (ers : rs = 1 / (1 + V * k / (A * q))) :
    (q * A / V + k * exp ((-(k + q * A / V)) * t)) / (k + q * A / V) = rs + (1 - rs) * exp ((-(k + q * A / V)) * t) := by
  subst ers
  field_simp
  ring

/-- The derivative of the surface fraction with respect to the return rate constant b, at fixed k and t, is k·(1 − (1 + (k + b)·t)·exp(−(k + b)·t))/(k + b)². -/
theorem deriv_surface_fraction_wrt_return_rate (k b t : ℝ) (hk : 0 < k) (hb : 0 < b) (ht : 0 < t) :
    deriv (fun b ↦ (b + k * exp ((-(k + b)) * t)) / (k + b)) b = k * (1 - (1 + (k + b) * t) * exp ((-(k + b)) * t)) / (k + b) ^ 2 := by
  have hder : HasDerivAt (fun b ↦ (b + k * exp ((-(k + b)) * t)) / (k + b)) _ b :=
    ((hasDerivAt_id' _).fun_add ((((hasDerivAt_id' _).const_add k).fun_neg.mul_const t).exp.const_mul k)).fun_div ((hasDerivAt_id' _).const_add k) (by positivity)
  rw [hder.deriv]
  ring

end MetalDesorptionIntoAClosedBath
